import Mathlib

/-!
# Electron temperature and loss frequencies in a pulsed oxygen plasma

An oxygen discharge is pulsed, with power on for the fraction d of each period (the duty). Negative ions are neglected. In the on phase the electron temperature u, in energy units, is constant and the ionisation frequency is A·exp(−En/u). Here En is the activation energy and A = K₀·n_g is the rate prefactor times the fixed gas density. In the off phase there is no ionisation. Electrons are lost with frequency a in the on phase and b in the off phase, both independent of density, temperature and duty. In a periodic state the cycle-averaged ionisation and loss frequencies are equal, so the on-phase temperature is Ts = En / ln(d·A / (d·a + (1 − d)·b)), provided the logarithm's argument exceeds 1. The number k is a positive scale factor.
-/

open Real

namespace ElectronTemperatureAndLossFrequenciesIn

/-- The derivative of the ionisation frequency A·exp(−En/u) with respect to the electron temperature u equals that frequency times En/u². -/
theorem ionisation_frequency_temperature_derivative (A En u : ℝ) (hA : 0 < A) (hEn : 0 < En) (hu : 0 < u) :
    deriv (fun u ↦ A * exp ((-En) / u)) u = A * exp ((-En) / u) * En / u ^ 2 := by
  have hder : HasDerivAt (fun u ↦ A * exp ((-En) / u)) _ u :=
    ((hasDerivAt_const _ (-En)).fun_div (hasDerivAt_id' _) (by positivity)).exp.const_mul A
  rw [hder.deriv]
  ring

/-- Multiplying the ionisation prefactor A and both loss frequencies a and b by the same positive factor k leaves the on-phase temperature Ts unchanged. -/
theorem on_phase_temperature_invariant_under_common_scaling (d A a b En k Ts : ℝ) (hd : 0 < d) (hA : 0 < A) (ha : 0 < a) (hb : 0 < b) (hEn : 0 < En)
    (hk : 0 < k) (hne : log (d * A / (d * a + (1 - d) * b)) ≠ 0)
    (hne1 : d * a + (1 - d) * b ≠ 0)
    (hne2 : log (d * k * A / (d * k * a + (1 - d) * k * b)) ≠ 0)
    (hne3 : d * k * a + (1 - d) * k * b ≠ 0)
    (eTs : Ts = En / log (d * A / (d * a + (1 - d) * b))) :
    En / log (d * k * A / (d * k * a + (1 - d) * k * b)) = Ts := by
  subst eTs
  field_simp

end ElectronTemperatureAndLossFrequenciesIn
